import Mathlib

/-!
# Spontaneous emission spectrum of a semiconductor from polarisation noise: the prefactors

Electron–hole pairs recombine radiatively in a homogeneous, isotropic, non-magnetic, weakly absorbing semiconductor at temperature T, with quasi-Fermi-level splitting μ.

Premises: a dipole p·exp(−iωt) + complex conjugate (real amplitude 2|p|) radiates the power nω⁴|p|²/(3πε₀c³). For spontaneous emission, |p|² becomes S·dω/(2π), where S = 2ħε₀Vε″/(exp((ħω−μ)/kT)−1) is the emission noise spectrum of each Cartesian component of a small cell's interband dipole. Cells are uncorrelated. The interband imaginary part of the relative permittivity is ε″ = ncα/ω, with α the band-to-band intensity absorption coefficient, net of stimulated emission.

Symbols, all positive: n0 is the refractive index n, hb is ħ, cl the vacuum light speed c, w the angular frequency ω, ez the vacuum permittivity ε₀, vol the cell volume V. In the first theorem al is ε″/(exp((ħω−μ)/kT)−1); in the second it is α.
-/

open Real

namespace SpontaneousEmissionSpectrumOfASemiconductor

/-- The photon emission rate per unit volume and energy, written as the product of 3/(ħ²ωV), the dipole power coefficient nω⁴/(3πε₀c³) and S/(2π) with S = 2ħε₀V·al, equals nω³·al/(π²ħc³). Here al stands for ε″/(exp((ħω−μ)/kT)−1). -/
theorem emission_spectrum_from_dipole_noise_simplifies (n0 hb cl w ez vol al : ℝ) (hn0 : 0 < n0) (hhb : 0 < hb) (hcl : 0 < cl) (hw : 0 < w)
    (hez : 0 < ez) (hvol : 0 < vol) (hal : 0 < al) :
    3 / (hb ^ 2 * w * vol) * n0 * w ^ 4 / (3 * π * ez * cl ^ 3) * (2 * hb * ez * vol * al) / (2 * π) = n0 * w ^ 3 * al / (π ^ 2 * hb * cl ^ 3) := by
  field_simp

/-- The factor nω³/(π²ħc³) times ε″ = ncα/ω equals 8πn²E²α/(h³c²), with photon energy E = ħω and h = 2πħ. Here al stands for the absorption coefficient α. -/
theorem emission_prefactor_in_terms_of_absorption_coefficient (n0 hb cl w al : ℝ) (hn0 : 0 < n0) (hhb : 0 < hb) (hcl : 0 < cl) (hw : 0 < w)
    (hal : 0 < al) :
    n0 * w ^ 3 / (π ^ 2 * hb * cl ^ 3) * (n0 * cl * al / w) = 8 * π * n0 ^ 2 * (hb * w) ^ 2 * al / ((2 * π * hb) ^ 3 * cl ^ 2) := by
  field_simp
  ring

end SpontaneousEmissionSpectrumOfASemiconductor
